import Mathlib

/-!
# Cubic gain saturation in a resonator feedback loop

A resonator with a linear spring, angular frequency w, quality factor Q and mass m is damped by the force −(m·w/Q)·v, where v is its velocity. A feedback force g·(m·w/Q)·v·(1 − v²/vv²) drives it without delay or noise. Here g > 1 is the small-signal loop gain and vv the velocity that sets the strength of the saturation. S is the saturated displacement amplitude from the power balance over a cycle, and y = v/(w·S) is the scaled velocity.

With ep = (g − 1)/Q, first-order averaging gives the relative amplitude a (displacement amplitude divided by S) the rate of change ep·a·(1 − a²)/2 per unit of w·t, where t is time. The scaled time s is ep·w·t, u0 is the value of a² at s = 0, and U is its value at s.
-/

open Real

namespace CubicGainSaturationInAResonator

/-- For the velocity v = w·S·y, the net drive term (g − 1)·v − g·v³/vv² equals (g − 1)·w·S·(y − 4y³/3). -/
theorem net_drive_in_scaled_velocity (w vv y g S : ℝ) (hw : 0 < w) (hvv : 0 < vv) (hg : 0 < g)
    (eS : S = √(4 * (g - 1) / (3 * g)) * vv / w) :
    (g - 1) * w * S * y - g * (w * S * y) ^ 3 / vv ^ 2 = (g - 1) * w * S * (y - 4 * y ^ 3 / 3) := by
  subst eS
  grind

/-- The derivative of the averaged rate ep·a·(1 − a²)/2 with respect to the relative amplitude a is −ep at the saturated amplitude a = 1. -/
theorem deriv_averaged_amplitude_rate_at_saturation (ep : ℝ) (hep : 0 < ep) :
    deriv (fun a ↦ ep * a * (1 - a ^ 2) / 2) 1 = -ep := by
  have hder : HasDerivAt (fun a ↦ ep * a * (1 - a ^ 2) / 2) _ 1 :=
    (((hasDerivAt_id' _).const_mul ep).fun_mul (((hasDerivAt_id' _).fun_pow 2).const_sub 1)).div_const 2
  rw [hder.deriv]
  ring

/-- The squared relative amplitude 1/(1 + (1/u0 − 1)·exp(−s)), with value U at scaled time s, has the derivative U·(1 − U) with respect to s. -/
theorem squared_amplitude_satisfies_logistic_equation (s u0 U : ℝ) (hs : 0 < s) (hu0 : 0 < u0) (hne : 1 + (1 / u0 - 1) * exp (-s) ≠ 0)
    (eU : U = 1 / (1 + (1 / u0 - 1) * exp (-s))) :
    deriv (fun s ↦ 1 / (1 + (1 / u0 - 1) * exp (-s))) s = U * (1 - U) := by
  subst eU
  have hder : HasDerivAt (fun s ↦ 1 / (1 + (1 / u0 - 1) * exp (-s))) _ s :=
    (hasDerivAt_const _ 1).fun_div (((hasDerivAt_id' _).fun_neg.exp.const_mul (1 / u0 - 1)).const_add 1) hne
  rw [hder.deriv]
  grind

/-- At s = 0 the expression 1/(1 + (1/u0 − 1)·exp(−s)) for the squared relative amplitude equals u0. -/
theorem squared_amplitude_initial_value (u0 : ℝ) (hu0 : 0 < u0) (hne : 1 + (1 / u0 - 1) * exp (-0) ≠ 0) :
    1 / (1 + (1 / u0 - 1) * exp (-0)) = u0 := by
  norm_num

end CubicGainSaturationInAResonator
